import Mathlib

/-!
# Phase equilibria of nitrides under nitrogen gas

Two bodies A and B with two conjugate pairs each have potentials f1, f2 (A) and g1, g2 (B) and extensive variables q1, q2 (A) and r1, r2 (B). Their energies are f1·q1 + f2·q2 and g1·r1 + g2·r2.

In a Ti–Al–N model with phases of fixed composition, u, v and w are the Gibbs energies of formation per formula unit of TiN, AlN and TiAl₃. The nitrogen chemical potential at which these three phases coexist is mst, measured from half an N₂ molecule at standard pressure. Three fifths of the metal atoms are Al, and s is the fraction of all metal atoms that sit in TiAl₃.

With temperature t, mst = −hh + ss·t, where hh and ss are constant. The N₂ gas is ideal, kk is the Boltzmann constant and log the natural logarithm.
-/

open Real

namespace PhaseEquilibriaOfNitridesUnderNitrogen

/-- The cost of a body is its energy minus the sum of its extensive variables times the potentials of the other body. The costs of A and B add up to the sum, over both pairs, of the difference in potential times the difference in extensive variable. -/
theorem sum_of_mutual_formation_costs_eq_sum_of_difference_products (f1 f2 g1 g2 q1 q2 r1 r2 : ℝ) :
    g1 * r1 + g2 * r2 - f1 * r1 - f2 * r2 + (f1 * q1 + f2 * q2 - g1 * q1 - g2 * q2) = (f1 - g1) * (q1 - r1) + (f2 - g2) * (q2 - r2) := by
  ring

/-- Along the coexistence line of TiN, AlN and TiAl₃, the derivative of the decimal logarithm of the nitrogen pressure (relative to standard pressure) with respect to temperature is 2·hh / (kk·t²·ln 10). -/
theorem slope_of_log_nitrogen_pressure_on_coexistence_line (t hh ss kk : ℝ) (ht : 0 < t) (hhh : 0 < hh) (hss : 0 < ss) (hkk : 0 < kk)
    (hne : kk * log 10 ≠ 0) (hne1 : kk * t ^ 2 * log 10 ≠ 0) :
    deriv (fun t ↦ 2 * (ss - hh / t) / (kk * log 10)) t = 2 * hh / (kk * t ^ 2 * log 10) := by
  have hder : HasDerivAt (fun t ↦ 2 * (ss - hh / t) / (kk * log 10)) _ t :=
    ((((hasDerivAt_const _ hh).fun_div (hasDerivAt_id' _) (by positivity)).const_sub ss).const_mul 2).div_const (kk * log 10)
  rw [hder.deriv]
  ring

end PhaseEquilibriaOfNitridesUnderNitrogen
